import Mathlib

/-!
# An ion grazing a repulsive wall of atoms: the ring integrand and the slope of the path

A classical ion approaches a plane of fixed atoms, spread uniformly with constant areal density. Each atom repels it with a Yukawa energy proportional to exp(−r/b)/r, where r is their distance and b is the screening length. The pair energies add, and no other force acts.

The ion's height above the plane is ys, and rho is the radius of a ring of atoms centred beneath it, so r = √(rho² + ys²). The ring's contribution to the potential energy, per unit radius, is proportional to rho·exp(−r/b)/r. Summing the rings gives a potential proportional to exp(−ys/b).

A reflected ion's height above its turning point is then 2b·ln cosh(xs·tq/(2b)). Here xs is the distance along the wall from the turning point, and tq = tan θ, with θ the glancing angle measured from the plane. All five variables are taken positive.
-/

open Real

namespace AnIonGrazingARepulsiveWall

/-- At fixed height ys, the derivative of −b·exp(−r/b) with respect to the ring radius rho, where r = √(rho² + ys²), equals the Yukawa ring integrand rho·exp(−r/b)/r. -/
theorem yukawa_ring_integrand_antiderivative (b ys rho : ℝ) (hb : 0 < b) (hys : 0 < ys) (hrho : 0 < rho) :
    deriv (fun rho ↦ (-b) * exp ((-√(rho ^ 2 + ys ^ 2)) / b)) rho = rho * exp ((-√(rho ^ 2 + ys ^ 2)) / b) / √(rho ^ 2 + ys ^ 2) := by
  have hder : HasDerivAt (fun rho ↦ (-b) * exp ((-√(rho ^ 2 + ys ^ 2)) / b)) _ rho :=
    (((((hasDerivAt_id' _).fun_pow 2).add_const (ys ^ 2)).sqrt (by positivity)).fun_neg.div_const b).exp.const_mul (-b)
  rw [hder.deriv]
  field_simp
  ring

/-- Past the turning point (xs > 0), the path 2b·ln cosh(xs·tq/(2b)) has the slope tq·tanh(xs·tq/(2b)) with respect to the distance xs along the wall. -/
theorem reflected_path_slope_eq_tan_mul_tanh (b xs tq : ℝ) (hb : 0 < b) (hxs : 0 < xs) (htq : 0 < tq) :
    deriv (fun xs ↦ 2 * b * log (cosh (xs * tq / (2 * b)))) xs = tq * tanh (xs * tq / (2 * b)) := by
  have hder : HasDerivAt (fun xs ↦ 2 * b * log (cosh (xs * tq / (2 * b)))) _ xs :=
    ((((hasDerivAt_id' _).mul_const tq).div_const (2 * b)).cosh.log (by positivity)).const_mul (2 * b)
  rw [hder.deriv]
  rw [Real.tanh_eq_sinh_div_cosh]
  field_simp

end AnIonGrazingARepulsiveWall
